import Mathlib

/-!
# Specific resistance of a vertical transistor cell with a current aperture

In a striped vertical transistor cell, a two-dimensional electron gas carries current from two source edges over a blocking layer to a central aperture, where it flows down. Conduction is ohmic, the blocking layer carries no current, and the electron gas above the conducting part of the aperture is an equipotential. Only the resistances of the electron gas and the aperture are counted.

In the first theorem, rr is the sheet resistance of the electron gas and Lc the length of each lateral path. In the second, rr is instead the resistance of the two paths in parallel times the stripe length, kk is the aperture's resistivity times its depth, uu is the width of its conducting part, and aa is the rest of the cell pitch, so the pitch is uu + aa. All these quantities are positive.
-/

open Real

namespace SpecificResistanceOfAVerticalTransistor

/-- Two lateral paths, each with resistance times stripe length rr·Lc, give half that value when combined in parallel. -/
theorem parallel_resistance_of_two_equal_lateral_paths (rr Lc : ℝ) (hrr : 0 < rr) (hLc : 0 < Lc) :
    1 / (1 / (rr * Lc) + 1 / (rr * Lc)) = rr * Lc / 2 := by
  field_simp
  ring

/-- The specific resistance of the cell, pitch times the sum of the lateral and aperture terms, equals two terms independent of the conducting width uu, one proportional to uu and one inversely proportional to uu. -/
theorem specific_resistance_expanded_in_conducting_width (rr kk aa uu : ℝ) (hrr : 0 < rr) (hkk : 0 < kk) (haa : 0 < aa) (huu : 0 < uu) :
    (uu + aa) * (rr + kk / uu) = aa * rr + kk + rr * uu + aa * kk / uu := by
  field_simp
  ring

end SpecificResistanceOfAVerticalTransistor
